import Mathlib

/-!
# Laplace-transform identities for the temperature rise at a hemispherical hot spot

A hemispherical hot spot of radius a, with no heat capacity, is sunk into the insulated face of a half-space of constant thermal conductivity k and diffusivity D, initially at uniform temperature. From time t = 0 a constant power P flows uniformly through its curved surface. The temperature rise at that surface is P·f(x)/(2πka), where x = t/τ and τ = a²/D.

The symbol p, taken real and positive, is the Laplace variable conjugate to x: p = sτ, with s conjugate to t. The heat equation gives f the transform 1/(p(1 + √p)). To invert it one uses g(x) = eˣ erfc √x, which obeys g′ = g − 1/√(πx) with g(0) = 1, so that its transform G obeys (p − 1)G = 1 − 1/√p. The theorems are the two algebraic steps that lead to f = 1 − g.
-/

open Real

namespace LaplaceTransformIdentitiesForTheTemperature

/-- For p > 0, the transform 1/(p(1 + √p)) of the normalized temperature rise equals 1/p minus 1/(√p(1 + √p)). -/
theorem temperature_rise_transform_splits (p : ℝ) (hp : 0 < p) :
    1 / (p * (1 + √p)) = 1 / p - 1 / (√p * (1 + √p)) := by
  grind

/-- For p > 0, the expression G = 1/(√p(1 + √p)) satisfies (p − 1)G = 1 − 1/√p, the algebraic equation for the transform of eˣ erfc √x. -/
theorem second_term_solves_transformed_erfc_equation (p : ℝ) (hp : 0 < p) :
    (p - 1) / (√p * (1 + √p)) = 1 - 1 / √p := by
  grind

end LaplaceTransformIdentitiesForTheTemperature
